import Mathlib

/-!
# Centre-of-mass and relative motion in a composite crystal

A composite crystal consists of two subsystems with different periods along a common axis, and each subsystem can be displaced along that axis as a whole. The masses of the subsystems per volume of composite are r1 and r2, their displacements along the axis are u1 and u2, and their velocities along it are v1 and v2. The numbers b1 and b2 are 2π divided by the period of the first and of the second subsystem. A reflection has the indices mm and nn, and the displacements give it the phase mm·b1·u1 + nn·b2·u2. The premises take all these quantities to be positive real numbers; mm and nn need not be integers.
-/

open Real

namespace CentreOfMassAndRelativeMotion

/-- The kinetic energy density of the two subsystems is the sum of a centre-of-mass term with the total density r1 + r2 and a term in the relative velocity v1 − v2 with the reduced density r1·r2/(r1 + r2). -/
theorem kinetic_energy_density_eq_center_of_mass_add_relative (r1 r2 v1 v2 : ℝ) (hr1 : 0 < r1) (hr2 : 0 < r2) (hv1 : 0 < v1) (hv2 : 0 < v2) :
    r1 * v1 ^ 2 / 2 + r2 * v2 ^ 2 / 2 = (r1 + r2) / 2 * ((r1 * v1 + r2 * v2) / (r1 + r2)) ^ 2 + r1 * r2 / (r1 + r2) / 2 * (v1 - v2) ^ 2 := by
  field_simp
  ring

/-- The phase of a reflection is the sum of the centre-of-mass displacement times mm·b1 + nn·b2 and the relative displacement u1 − u2 times (mm·b1·r2 − nn·b2·r1)/(r1 + r2). -/
theorem reflection_phase_eq_center_of_mass_add_relative (r1 r2 u1 u2 b1 b2 mm nn : ℝ) (hr1 : 0 < r1) (hr2 : 0 < r2) (hu1 : 0 < u1) (hu2 : 0 < u2)
    (hb1 : 0 < b1) (hb2 : 0 < b2) (hmm : 0 < mm) (hnn : 0 < nn) :
    mm * b1 * u1 + nn * b2 * u2 = (mm * b1 + nn * b2) * (r1 * u1 + r2 * u2) / (r1 + r2) + (mm * b1 * r2 - nn * b2 * r1) / (r1 + r2) * (u1 - u2) := by
  field_simp
  ring

end CentreOfMassAndRelativeMotion
